import Mathlib

/-!
# Sensitivity of the electron temperature inferred from an rf sheath

In a symmetric parallel-plate rf discharge, positive ions enter the sheath at the Bohm speed, cross it without collisions and respond to the time-averaged field. Electrons neutralise the ions up to a sharp moving edge. To leading order for a large sheath voltage, the electron temperature is then proportional to j1⁴/(n1² v1), with a constant factor at fixed driving frequency. Here j1 is the amplitude of the rf current density, n1 the ion density at the plasma–sheath edge, and v1 the fundamental voltage amplitude across one sheath. All three are positive. The theorems take this expression as given and differentiate its logarithm; a factor n1 or v1 in front of the derivative turns it into a derivative with respect to ln n1 or ln v1.
-/

open Real

namespace SensitivityOfTheElectronTemperatureInferred

/-- At fixed current density and voltage amplitudes, the derivative of ln(j1⁴/(n1² v1)) with respect to ln n1, the logarithm of the edge ion density, is −2. -/
theorem deriv_log_temperature_wrt_log_edge_density (j1 n1 v1 : ℝ) (hj1 : 0 < j1) (hn1 : 0 < n1) (hv1 : 0 < v1) :
    n1 * deriv (fun n1 ↦ log (j1 ^ 4 / (n1 ^ 2 * v1))) n1 = -2 := by
  have hder : HasDerivAt (fun n1 ↦ log (j1 ^ 4 / (n1 ^ 2 * v1))) _ n1 :=
    ((hasDerivAt_const _ (j1 ^ 4)).fun_div (((hasDerivAt_id' _).fun_pow 2).mul_const v1) (by positivity)).log (by positivity)
  rw [hder.deriv]
  field_simp
  ring

/-- At fixed current density amplitude and edge ion density, the derivative of ln(j1⁴/(n1² v1)) with respect to ln v1, the logarithm of the sheath voltage amplitude, is −1. -/
theorem deriv_log_temperature_wrt_log_sheath_voltage (j1 n1 v1 : ℝ) (hj1 : 0 < j1) (hn1 : 0 < n1) (hv1 : 0 < v1) :
    v1 * deriv (fun v1 ↦ log (j1 ^ 4 / (n1 ^ 2 * v1))) v1 = -1 := by
  have hder : HasDerivAt (fun v1 ↦ log (j1 ^ 4 / (n1 ^ 2 * v1))) _ v1 :=
    ((hasDerivAt_const _ (j1 ^ 4)).fun_div ((hasDerivAt_id' _).const_mul (n1 ^ 2)) (by positivity)).log (by positivity)
  rw [hder.deriv]
  field_simp
  ring

end SensitivityOfTheElectronTemperatureInferred
